import Mathlib

/-!
# Quality factor and depletion capacitance of a varactor

A reverse-biased junction is modelled for small signals as a depletion capacitance C with a leakage resistance P in parallel, and a resistance r in series with that pair. All three are positive and independent of frequency. At angular frequency w, the quality factor Q is the ratio −Im Z / Re Z of the impedance Z, which gives the formula for Q used here.

The capacitance is treated for a one-sided junction with a uniformly doped n side, in the depletion approximation. Here e1 is the permittivity, q1 the elementary charge, n1 the donor density, a1 the junction area and v1 the sum of built-in and reverse voltage. The depletion width is √(2 · e1 · v1 / (q1 · n1)).
-/

open Real

namespace QualityFactorAndDepletionCapacitanceOf

/-- The reciprocal of the quality factor is the sum of a loss term inversely proportional to the frequency and a loss term proportional to it. -/
theorem inv_quality_factor_eq_sum_of_losses (w C r P Q : ℝ) (hw : 0 < w) (hC : 0 < C) (hr : 0 < r) (hP : 0 < P)
    (eQ : Q = w * C * P / (1 + r / P + w ^ 2 * C ^ 2 * r * P)) :
    1 / Q = (1 + r / P) / (w * C * P) + w * C * r := by
  subst eQ
  field_simp

/-- At the cutoff angular frequency 1/(r · C), the formula for the quality factor gives 1/(1 + ρ + ρ²), where ρ = r/P is the ratio of series to leakage resistance. -/
theorem quality_factor_at_cutoff (C r P : ℝ) (hC : 0 < C) (hr : 0 < r) (hP : 0 < P) :
    1 / (r * C) * C * P / (1 + r / P + (1 / (r * C)) ^ 2 * C ^ 2 * r * P) = 1 / (1 + r / P + r ^ 2 / P ^ 2) := by
  field_simp
  ring

/-- The derivative of the magnitude of the depletion charge with respect to the total voltage v1 equals the permittivity times the junction area divided by the depletion width. -/
theorem deriv_depletion_charge_eq_permittivity_mul_area_div_width (e1 q1 n1 a1 v1 : ℝ) (he1 : 0 < e1) (hq1 : 0 < q1) (hn1 : 0 < n1) (ha1 : 0 < a1)
    (hv1 : 0 < v1) :
    deriv (fun v1 ↦ q1 * n1 * a1 * √(2 * e1 * v1 / (q1 * n1))) v1 = e1 * a1 / √(2 * e1 * v1 / (q1 * n1)) := by
  have hder : HasDerivAt (fun v1 ↦ q1 * n1 * a1 * √(2 * e1 * v1 / (q1 * n1))) _ v1 :=
    ((((hasDerivAt_id' _).const_mul (2 * e1)).div_const (q1 * n1)).sqrt (by positivity)).const_mul (q1 * n1 * a1)
  rw [hder.deriv]
  field_simp

end QualityFactorAndDepletionCapacitanceOf
